import Mathlib

/-!
# Hole drift and equilibrium balance in an exponentially doped diode base

The n-type base of a p⁺n silicon diode begins at the depletion edge and has a donor density that falls exponentially with distance from it. The carriers are nondegenerate, the donors fully ionised, and the temperature and intrinsic density uniform. In equilibrium the electron current vanishes, which fixes the built-in field; the Einstein relation then gives the hole drift velocity as −D times the derivative of the donor density with respect to x, divided by that density.

Here x is the distance from the depletion edge into the base, D is the hole diffusion coefficient, and a is the length over which the donor density falls by a factor e. The donor density relative to its value at x = 0 is exp(−x/a). By the mass-action law, the equilibrium hole density relative to its value at x = 0 is exp(x/a).
-/

open Real

namespace HoleDriftAndEquilibriumBalanceIn

/-- For the donor profile exp(−x/a), the hole drift velocity, written as −D times the derivative of the profile divided by the profile, equals D/a. -/
theorem hole_drift_velocity_of_exponential_doping (x D a : ℝ) (hx : 0 < x) (hD : 0 < D) (ha : 0 < a) :
    (-D) * deriv (fun x ↦ exp ((-x) / a)) x / exp ((-x) / a) = D / a := by
  have hder : HasDerivAt (fun x ↦ exp ((-x) / a)) _ x :=
    ((hasDerivAt_id' _).fun_neg.div_const a).exp
  rw [hder.deriv]
  field_simp

/-- For the equilibrium hole profile exp(x/a), the drift flux at velocity D/a equals D times the density gradient, so drift and diffusion cancel. -/
theorem equilibrium_hole_drift_balances_diffusion (x D a : ℝ) (hx : 0 < x) (hD : 0 < D) (ha : 0 < a) :
    D / a * exp (x / a) = D * deriv (fun x ↦ exp (x / a)) x := by
  have hder : HasDerivAt (fun x ↦ exp (x / a)) _ x :=
    ((hasDerivAt_id' _).div_const a).exp
  rw [hder.deriv]
  ring

end HoleDriftAndEquilibriumBalanceIn
